import Mathlib

/-!
# Leading-order costs of a model CCSD iteration and the (T) triples correction

Costs are counted in multiply-adds for a closed-shell system with o active occupied and v virtual orbitals, and x = o/v. A model CCSD iteration consists of one particle ladder, sr ring contractions and sh contractions of hole-ladder cost. For large o and v at fixed x, these cost o²v⁴/4, sr·o³v³ and sh·o⁴v²/4, so they stand in the ratio 1 : 4·sr·x : sh·x². The (T) triples cost o³v⁴(1 + x). They therefore cost as much as 4o·f(x) iterations, where

f(x) = (1 + x)/(1 + 4·sr·x + sh·x²).

These operation counts are taken as premises. In the theorems, sr and sh are positive real numbers.
-/

open Real

namespace LeadingOrderCostsOfAModel

/-- At x = 1/(4·sr), the leading-order cost ratio 4·sr·x of the rings to the particle ladder equals 1. -/
theorem ring_to_particle_ladder_ratio_eq_one_at_crossover (sr : ℝ) (hsr : 0 < sr) :
    4 * sr * (1 / (4 * sr)) = 1 := by
  field_simp

/-- At x = 4·sr/sh, the leading-order cost ratio sh·x²/(4·sr·x) of the hole-ladder terms to the rings equals 1. -/
theorem hole_to_ring_ratio_eq_one_at_crossover (sr sh : ℝ) (hsr : 0 < sr) (hsh : 0 < sh) :
    sh * (4 * sr / sh) ^ 2 / (4 * sr * (4 * sr / sh)) = 1 := by
  field_simp

/-- The factor f(x) in the break-even iteration count 4o·f(x) has derivative −(4·sr − 1) with respect to x at x = 0. -/
theorem break_even_factor_slope_at_zero (sr sh : ℝ) (hsr : 0 < sr) (hsh : 0 < sh) (hne : 1 + 4 * sr * 0 + sh * 0 ^ 2 ≠ 0) :
    deriv (fun x ↦ (1 + x) / (1 + 4 * sr * x + sh * x ^ 2)) 0 = -(4 * sr - 1) := by
  have hder : HasDerivAt (fun x ↦ (1 + x) / (1 + 4 * sr * x + sh * x ^ 2)) _ 0 :=
    ((hasDerivAt_id' _).const_add 1).fun_div ((((hasDerivAt_id' _).const_mul (4 * sr)).const_add 1).fun_add (((hasDerivAt_id' _).fun_pow 2).const_mul sh)) (by positivity)
  rw [hder.deriv]
  ring

end LeadingOrderCostsOfAModel
